import Mathlib

/-!
# Nickel accumulation on a gold finish by grain-boundary diffusion

Nickel diffuses from a source at concentration c1 through a gold film (thickness L1, grain radius a1) along grain boundaries (width db1, diffusivity Db1, length per area B1 = 1/a1) into an initially empty surface layer (thickness ds1, diffusivity Ds1, mobile concentration cs at time t). The surface-to-boundary partition ratio is m1; the filling is cs/(m1·c1).

For a steady boundary profile and uniform surface, the time constant is ta = m1·ds1·L1·a1/(db1·Db1). Then xi = t/ta, and kap is ta times the first-order surface oxidation rate constant.

Without oxidation, the mean accumulation time, including boundary filling and surface spreading, is taken as ta + L1²/(2·Db1) + a1²/(8·Ds1).

Assume Db1 ∝ exp(−Q1/kT), Ds1 ∝ exp(−Q2/kT) and m1 ∝ exp(Q3/kT), with kT the thermal energy. The variable v is 1/kT minus its value at a reference temperature, where ee = L1²/(Db1·ta) and sg = a1²/(Ds1·ta) are evaluated.
-/

open Real

namespace NickelAccumulationOnAGoldFinish

/-- The surface concentration cs = m1·c1·(1 − exp(−t·B1·db1·Db1/(m1·ds1·L1))) satisfies the quasi-steady balance without oxidation: the accumulation rate per area, ds1·dcs/dt, equals the grain-boundary flux B1·db1·Db1·(c1 − cs/m1)/L1. -/
theorem exponential_filling_satisfies_flux_balance (t B1 db1 Db1 ds1 L1 m1 c1 cs : ℝ) (ht : 0 < t) (hB1 : 0 < B1) (hdb1 : 0 < db1)
    (hDb1 : 0 < Db1) (hds1 : 0 < ds1) (hL1 : 0 < L1) (hm1 : 0 < m1) (hc1 : 0 < c1)
    (ecs : cs = m1 * c1 * (1 - exp ((-t) * B1 * db1 * Db1 / (m1 * ds1 * L1)))) :
    ds1 * deriv (fun t ↦ m1 * c1 * (1 - exp ((-t) * B1 * db1 * Db1 / (m1 * ds1 * L1)))) t = B1 * db1 * Db1 * (c1 - cs / m1) / L1 := by
  subst ecs
  have hder : HasDerivAt (fun t ↦ m1 * c1 * (1 - exp ((-t) * B1 * db1 * Db1 / (m1 * ds1 * L1)))) _ t :=
    ((((((hasDerivAt_id' _).fun_neg.mul_const B1).mul_const db1).mul_const Db1).div_const (m1 * ds1 * L1)).exp.const_sub 1).const_mul (m1 * c1)
  rw [hder.deriv]
  field_simp
  ring

/-- With oxidation, the expression kap·xi/(1 + kap) + (1 − exp(−(1 + kap)·xi))/(1 + kap)² for the delivered nickel, in units of the saturated amount m1·ds1·c1, has derivative 1 − θ with respect to xi, where θ = (1 − exp(−(1 + kap)·xi))/(1 + kap) is the filling. -/
theorem delivered_nickel_rate_eq_one_sub_filling (xi kap : ℝ) (hxi : 0 < xi) (hkap : 0 < kap) :
    deriv (fun xi ↦ kap * xi / (1 + kap) + (1 - exp ((-(1 + kap)) * xi)) / (1 + kap) ^ 2) xi = 1 - (1 - exp ((-(1 + kap)) * xi)) / (1 + kap) := by
  have hder : HasDerivAt (fun xi ↦ kap * xi / (1 + kap) + (1 - exp ((-(1 + kap)) * xi)) / (1 + kap) ^ 2) _ xi :=
    (((hasDerivAt_id' _).const_mul kap).div_const (1 + kap)).fun_add ((((hasDerivAt_id' _).const_mul (-(1 + kap))).exp.const_sub 1).div_const ((1 + kap) ^ 2))
  rw [hder.deriv]
  field_simp
  ring

/-- The derivative of the mean accumulation time with respect to the boundary diffusivity Db1, multiplied by Db1/ta, equals −(1 + ε/2), where ε = db1·L1/(a1·m1·ds1) is the ratio of boundary capacity to surface capacity. -/
theorem mean_time_sensitivity_to_boundary_diffusivity (db1 Db1 ds1 Ds1 L1 a1 m1 ta : ℝ) (hdb1 : 0 < db1) (hDb1 : 0 < Db1) (hds1 : 0 < ds1)
    (hDs1 : 0 < Ds1) (hL1 : 0 < L1) (ha1 : 0 < a1) (hm1 : 0 < m1)
    (eta : ta = m1 * ds1 * L1 * a1 / (db1 * Db1)) :
    Db1 * deriv (fun Db1 ↦ m1 * ds1 * L1 * a1 / (db1 * Db1) + L1 ^ 2 / (2 * Db1) + a1 ^ 2 / (8 * Ds1)) Db1 / ta = -(1 + db1 * L1 / (a1 * m1 * ds1) / 2) := by
  subst eta
  have hder : HasDerivAt (fun Db1 ↦ m1 * ds1 * L1 * a1 / (db1 * Db1) + L1 ^ 2 / (2 * Db1) + a1 ^ 2 / (8 * Ds1)) _ Db1 :=
    (((hasDerivAt_const _ (m1 * ds1 * L1 * a1)).fun_div ((hasDerivAt_id' _).const_mul db1) (by positivity)).fun_add ((hasDerivAt_const _ (L1 ^ 2)).fun_div ((hasDerivAt_id' _).const_mul 2) (by positivity))).add_const (a1 ^ 2 / (8 * Ds1))
  rw [hder.deriv]
  field_simp
  ring

/-- Write the mean accumulation time, in units of ta at the reference temperature, as exp((Q1 + Q3)·v) + (ee/2)·exp(Q1·v) + (sg/8)·exp(Q2·v). The derivative of its logarithm with respect to v at v = 0, the apparent activation energy, equals (Q1 + Q3 + ee·Q1/2 + sg·Q2/8)/(1 + ee/2 + sg/8). -/
theorem apparent_activation_energy_of_mean_time (ee sg Q1 Q2 Q3 : ℝ) (hee : 0 < ee) (hsg : 0 < sg) (hQ1 : 0 < Q1) (hQ2 : 0 < Q2)
    (hQ3 : 0 < Q3) :
    deriv (fun v ↦ log (exp ((Q1 + Q3) * v) + ee / 2 * exp (Q1 * v) + sg / 8 * exp (Q2 * v))) 0 = (Q1 + Q3 + ee * Q1 / 2 + sg * Q2 / 8) / (1 + ee / 2 + sg / 8) := by
  have hder : HasDerivAt (fun v ↦ log (exp ((Q1 + Q3) * v) + ee / 2 * exp (Q1 * v) + sg / 8 * exp (Q2 * v))) _ 0 :=
    ((((hasDerivAt_id' _).const_mul (Q1 + Q3)).exp.fun_add (((hasDerivAt_id' _).const_mul Q1).exp.const_mul (ee / 2))).fun_add (((hasDerivAt_id' _).const_mul Q2).exp.const_mul (sg / 8))).log (by positivity)
  rw [hder.deriv]
  field_simp
  ring

end NickelAccumulationOnAGoldFinish
